import Mathlib

/-!
# Ambipolar diffusion and ionization in a plasma column

A steady, quasineutral plasma column without a magnetic field consists of electrons and singly charged positive ions in a uniform neutral gas at rest. Inertia is neglected, and the ions have the gas temperature. The electrons are Maxwellian with a uniform temperature. The ionization cross-section is zero below a threshold energy and rises linearly above it.

In the first theorem, a1 and a2 are the thermal energies k_B·T of the electrons and of the ions, b1 and b2 are the particle mass times the frequency of momentum loss to the gas for electrons and ions, and q1 is the elementary charge. In the other theorems, th is the electron thermal energy k_B·Tₑ, tg is the gas thermal energy k_B·T_g, and en is the ionization threshold energy.
-/

open Real

namespace AmbipolarDiffusionAndIonizationInA

/-- The ambipolar diffusion coefficient written with the mobilities and diffusion coefficients of electrons and ions equals the sum of their thermal energies divided by the sum of their products of mass and momentum-loss frequency. -/
theorem ambipolar_coefficient_from_mobilities (a1 a2 b1 b2 q1 : ℝ) (ha1 : 0 < a1) (ha2 : 0 < a2) (hb1 : 0 < b1) (hb2 : 0 < b2)
    (hq1 : 0 < q1) :
    (q1 / b2 * (a1 / b1) + q1 / b1 * (a2 / b2)) / (q1 / b2 + q1 / b1) = (a1 + a2) / (b1 + b2) := by
  field_simp

/-- This is the logarithmic derivative, with respect to the electron thermal energy, of the ionization rate coefficient without its constant prefactor, divided by the sum of the electron and gas thermal energies. -/
theorem log_deriv_ionization_rate_over_thermal_energy_sum (th en tg : ℝ) (hth : 0 < th) (hen : 0 < en) (htg : 0 < tg) :
    deriv (fun th ↦ log (√th * (1 + 2 * th / en) * exp ((-en) / th) / (th + tg))) th = 1 / (2 * th) + 2 / (en + 2 * th) + en / th ^ 2 - 1 / (th + tg) := by
  have hder : HasDerivAt (fun th ↦ log (√th * (1 + 2 * th / en) * exp ((-en) / th) / (th + tg))) _ th :=
    (((((hasDerivAt_id' _).sqrt (by positivity)).fun_mul ((((hasDerivAt_id' _).const_mul 2).div_const en).const_add 1)).fun_mul ((hasDerivAt_const _ (-en)).fun_div (hasDerivAt_id' _) (by positivity)).exp).fun_div ((hasDerivAt_id' _).add_const tg) (by positivity)).log (by positivity)
  rw [hder.deriv]
  field_simp
  rw [Real.sq_sqrt (by positivity)]
  ring

/-- With the gas thermal energy set to zero in its last term, the expression for the logarithmic derivative equals a single fraction in the electron thermal energy and the ionization threshold. -/
theorem log_deriv_with_zero_gas_energy_eq_single_fraction (th en : ℝ) (hth : 0 < th) (hen : 0 < en) :
    1 / (2 * th) + 2 / (en + 2 * th) + en / th ^ 2 - 1 / th = (2 * en ^ 2 + 3 * en * th + 2 * th ^ 2) / (2 * th ^ 2 * (en + 2 * th)) := by
  field_simp
  ring

end AmbipolarDiffusionAndIonizationInA
